import Mathlib

/-!
# Error propagation for a reservoir temperature and a donor degeneracy

A phosphorus donor in silicon exchanges single electrons with a reservoir. The derivative of its mean electron number with respect to gate voltage has a single peak, recorded at two reservoir temperatures. The line is purely thermally broadened, and the gate's lever arm and voltage origin are the same in both records.

The known temperature of the first record is t, taken as exact. The full widths at half maximum, in gate voltage, are v in the first record and w in the second. The peak moves by d towards lower gate voltage from the first to the second. The readings w, v and d have independent errors with the same standard uncertainty, called q in the first theorem.

The second temperature is t·w/v. The ratio d/(w − v) is ln g divided by 4 ln(1 + √2), where g is the number of equal-energy states of the neutral donor.
-/

open Real

namespace ErrorPropagationForAReservoirTemperature

/-- The first-order variance of the temperature t·w/v, due to independent errors of the two widths with standard uncertainty q, equals the square of this temperature times the sum of the squared relative uncertainties of the widths. -/
theorem temperature_variance_from_width_uncertainties (w v t q : ℝ) (hw : 0 < w) (hv : 0 < v) (ht : 0 < t) (hq : 0 < q) :
    (deriv (fun w ↦ t * w / v) w) ^ 2 * q ^ 2 + (deriv (fun v ↦ t * w / v) v) ^ 2 * q ^ 2 = (t * w / v) ^ 2 * ((q / w) ^ 2 + (q / v) ^ 2) := by
  have hder1 : HasDerivAt (fun w ↦ t * w / v) _ w :=
    ((hasDerivAt_id' _).const_mul t).div_const v
  have hder2 : HasDerivAt (fun v ↦ t * w / v) _ v :=
    (hasDerivAt_const _ (t * w)).fun_div (hasDerivAt_id' _) (by positivity)
  rw [hder1.deriv, hder2.deriv]
  field_simp
  ring

/-- For two different widths, the squared derivatives of d/(w − v) with respect to the displacement d and the widths w and v add up to (1 + 2d²/(w − v)²)/(w − v)². -/
theorem sum_sq_derivs_displacement_over_width_difference (w v d : ℝ) (hw : 0 < w) (hv : 0 < v) (hd : 0 < d) (hne : w - v ≠ 0)
    (hne1 : (w - v) ^ 2 ≠ 0) :
    (deriv (fun d ↦ d / (w - v)) d) ^ 2 + (deriv (fun w ↦ d / (w - v)) w) ^ 2 + (deriv (fun v ↦ d / (w - v)) v) ^ 2 = (1 + 2 * d ^ 2 / (w - v) ^ 2) / (w - v) ^ 2 := by
  have hder1 : HasDerivAt (fun d ↦ d / (w - v)) _ d :=
    (hasDerivAt_id' _).div_const (w - v)
  have hder2 : HasDerivAt (fun w ↦ d / (w - v)) _ w :=
    (hasDerivAt_const _ d).fun_div ((hasDerivAt_id' _).sub_const v) hne
  have hder3 : HasDerivAt (fun v ↦ d / (w - v)) _ v :=
    (hasDerivAt_const _ d).fun_div ((hasDerivAt_id' _).const_sub w) hne
  rw [hder1.deriv, hder2.deriv, hder3.deriv]
  field_simp
  ring

end ErrorPropagationForAReservoirTemperature
